import Mathlib

/-!
# Threshold voltage and sheet density of a recessed, delta-doped AlGaO/Ga₂O₃ transistor

A gate on an (AlₓGa₁₋ₓ)₂O₃ barrier containing one fully ionised donor sheet controls electrons in a grounded Ga₂O₃ channel. The model is one-dimensional, without gate current, other charges or field below the channel. Confinement and Fermi energies are neglected.

qq is the elementary charge, ee the absolute barrier permittivity, NN the donor areal density, aa the top-layer thickness (gate to donors), bb the spacer thickness (donors to channel), VV the gate voltage, and Vo the Schottky barrier in volts minus (conduction-band offset)/qq. dl is the thickness etched from the top layer and ff the fractional permittivity increase. All are taken positive.

The theorems take as given the threshold voltage V_T = Vo − qq·NN·aa/ee and, at or above threshold, the electron sheet density n_s = ee·(VV − V_T)/(qq·(aa + bb)).
-/

open Real

namespace ThresholdVoltageAndSheetDensityOf

/-- Thinning the top layer from aa to aa − dl at fixed gate voltage, spacer and donor density changes the sheet-density expression by −(NN − n_s)·dl/(aa + bb − dl), where n_s is its value before the etch. -/
theorem sheet_density_change_from_deeper_recess (qq ee NN aa bb VV Vo dl : ℝ) (hqq : 0 < qq) (hee : 0 < ee) (hNN : 0 < NN) (haa : 0 < aa)
    (hbb : 0 < bb) (hVV : 0 < VV) (hVo : 0 < Vo) (hdl : 0 < dl) (hne : aa - dl + bb ≠ 0)
    (hne1 : aa + bb - dl ≠ 0) :
    (ee * (VV - Vo) / qq + NN * (aa - dl)) / (aa - dl + bb) - (ee * (VV - Vo) / qq + NN * aa) / (aa + bb) = (-(NN - (ee * (VV - Vo) / qq + NN * aa) / (aa + bb))) * dl / (aa + bb - dl) := by
  field_simp
  ring

/-- At the gate voltage Vo + qq·NN·bb/ee, the sheet density equals the donor density NN, whatever the top-layer thickness aa. -/
theorem sheet_density_equals_donor_density_at_crossing_voltage (qq ee NN aa bb Vo : ℝ) (hqq : 0 < qq) (hee : 0 < ee) (hNN : 0 < NN) (haa : 0 < aa)
    (hbb : 0 < bb) (hVo : 0 < Vo) :
    ee * (Vo + qq * NN * bb / ee - Vo + qq * NN * aa / ee) / (qq * (aa + bb)) = NN := by
  field_simp
  ring

/-- At fixed gate voltage, the derivative of the sheet-density expression with respect to the donor density NN is aa/(aa + bb), the gate-to-donor distance divided by the gate-to-channel distance. -/
theorem sheet_density_derivative_with_respect_to_donor_density (qq ee NN aa bb VV Vo : ℝ) (hqq : 0 < qq) (hee : 0 < ee) (hNN : 0 < NN) (haa : 0 < aa)
    (hbb : 0 < bb) (hVV : 0 < VV) (hVo : 0 < Vo) :
    deriv (fun NN ↦ ee * (VV - Vo + qq * NN * aa / ee) / (qq * (aa + bb))) NN = aa / (aa + bb) := by
  have hder : HasDerivAt (fun NN ↦ ee * (VV - Vo + qq * NN * aa / ee) / (qq * (aa + bb))) _ NN :=
    ((((((hasDerivAt_id' _).const_mul qq).mul_const aa).div_const ee).const_add (VV - Vo)).const_mul ee).div_const (qq * (aa + bb))
  rw [hder.deriv]
  field_simp

/-- Raising the barrier permittivity from ee to (1 + ff)·ee, with the other parameters fixed, raises the threshold voltage by (ff/(1 + ff))·qq·NN·aa/ee. -/
theorem threshold_shift_from_higher_permittivity (qq ee NN aa Vo ff : ℝ) (hqq : 0 < qq) (hee : 0 < ee) (hNN : 0 < NN) (haa : 0 < aa)
    (hVo : 0 < Vo) (hff : 0 < ff) :
    Vo - qq * NN * aa / ((1 + ff) * ee) - (Vo - qq * NN * aa / ee) = ff / (1 + ff) * qq * NN * aa / ee := by
  field_simp
  ring

end ThresholdVoltageAndSheetDensityOf
